import Mathlib

/-!
# Phonon-assisted tunnel emission from a trap in an electric field

A zero-range trap, neutral when empty, emits an electron (charge magnitude q) into a parabolic band (mass m) in a uniform field F. It couples to one harmonic mode of frequency ω at temperature T. Emptying the trap displaces the mode, with relaxation energy E_R, and takes energy E ≫ ħω from it. With y the mode coordinate in units of that displacement, the filled and empty potentials are E_R·y² and E + E_R·(y − 1)².

In the theorems, rr = E/E_R and t = ħω/(2kT), with k Boltzmann's constant. The tunnelling time τ₂ under the empty-trap curve obeys 2ωτ₂ = t + η, where η = arsinh(rr·sinh t). The variable v is 2τ₂Θ/ħ, with Θ = (ħ²q²F²/(2m))^(1/3) and τ₂ taken at E equal to the thermal trap depth. With the lattice weight's exponent linearised in E, the emission rate involves J(v) = ∫Ai²(ξ)·exp(vξ) dξ, where Ai is the Airy function.
-/

open Real

namespace PhononAssistedTunnelEmissionFromA

/-- At y = (1 + rr)/2 the filled-trap potential y² equals the empty-trap potential rr + (y − 1)², both in units of E_R. -/
theorem potential_curves_cross_at_half_one_plus_energy_ratio (rr : ℝ) (hrr : 0 < rr) :
    ((1 + rr) / 2) ^ 2 = rr + ((1 + rr) / 2 - 1) ^ 2 := by
  ring

/-- At fixed t, rr times the derivative of the scaled tunnelling time 2ωτ₂ = t + η with respect to rr equals tanh η, where η = arsinh(rr·sinh t). -/
theorem energy_ratio_mul_deriv_scaled_tunnelling_time_eq_tanh (t rr : ℝ) (ht : 0 < t) (hrr : 0 < rr) :
    rr * deriv (fun rr ↦ t + arsinh (rr * sinh t)) rr = tanh (arsinh (rr * sinh t)) := by
  have hder : HasDerivAt (fun rr ↦ t + arsinh (rr * sinh t)) _ rr :=
    ((hasDerivAt_id' _).mul_const (sinh t)).arsinh.const_add t
  rw [hder.deriv]
  simp
  ring

/-- For v > 0, the derivative with respect to v of exp(v³/12)/(2√(πv)), the closed form for J(v), equals v²/4 − 1/(2v) times that same expression. -/
theorem airy_transform_closed_form_satisfies_ode (v : ℝ) (hv : 0 < v) :
    deriv (fun v ↦ exp (v ^ 3 / 12) / (2 * √(π * v))) v = (v ^ 2 / 4 - 1 / (2 * v)) * exp (v ^ 3 / 12) / (2 * √(π * v)) := by
  have hder : HasDerivAt (fun v ↦ exp (v ^ 3 / 12) / (2 * √(π * v))) _ v :=
    (((hasDerivAt_id' _).fun_pow 3).div_const 12).exp.fun_div ((((hasDerivAt_id' _).const_mul π).sqrt (by positivity)).const_mul 2) (by positivity)
  rw [hder.deriv]
  field_simp
  rw [Real.sq_sqrt (by positivity)]
  ring

end PhononAssistedTunnelEmissionFromA
